import Mathlib

/-!
# Thick-target Rutherford backscattering: yield, edge height and their sensitivities

Ions of energy e0 enter a thick, uniform target with ns atoms per volume, scatter elastically once, keeping the fraction k of their energy, and leave. On both straight paths they lose energy at the constant rate ns·es, es being the stopping cross-section. c1 and c2 are the cosines of the incoming and outgoing angles to the normal; bb = c1/c2. An ion scattering at depth xs (along the normal) has collision energy Exs and detected energy Edet. For detected energy e1, Ecs is the collision energy; us = e1/(k·e0), where k·e0 is the surface edge.

With Rutherford's cross-section C/E² at collision energy E, the yield (counts per unit detected energy) is taken as Ysym = cc·(k+bb)/(es·(e1+bb·e0)²), where cc is C times ion number times detector solid angle. Hsym is the edge height, Rsym the rise (yield over edge height), rsym its square root.
-/

open Real

namespace ThickTargetRutherfordBackscatteringYieldEdge

/-- With constant energy loss per unit length on the way in and out, the collision energy is (Edet + (c1/c2)·e0)/(k + c1/c2). -/
theorem collision_energy_from_detected_energy (k e0 xs ns es c1 c2 Exs Edet : ℝ) (hk : 0 < k) (he0 : 0 < e0) (hxs : 0 < xs)
    (hns : 0 < ns) (hes : 0 < es) (hc1 : 0 < c1) (hc2 : 0 < c2)
    (eExs : Exs = e0 - ns * es * xs / c1) (eEdet : Edet = k * Exs - ns * es * xs / c2) :
    (Edet + c1 / c2 * e0) / (k + c1 / c2) = Exs := by
  subst eEdet eExs
  field_simp
  ring

/-- With constant energy loss per unit length on the way in and out, an ion detected with energy Edet scattered at the depth (k·e0 − Edet)·c1/(ns·es·(k + c1/c2)). -/
theorem scattering_depth_from_detected_energy (k e0 xs ns es c1 c2 Exs Edet : ℝ) (hk : 0 < k) (he0 : 0 < e0) (hxs : 0 < xs)
    (hns : 0 < ns) (hes : 0 < es) (hc1 : 0 < c1) (hc2 : 0 < c2)
    (eExs : Exs = e0 - ns * es * xs / c1) (eEdet : Edet = k * Exs - ns * es * xs / c2) :
    (k * e0 - Edet) * c1 / (ns * es * (k + c1 / c2)) = xs := by
  subst eEdet eExs
  field_simp
  ring

/-- At the detected energy k·e0, the yield formula gives the edge height cc/(es·(k + bb)·e0²). -/
theorem yield_at_surface_edge_eq_edge_height (k bb e0 es cc Hsym : ℝ) (hk : 0 < k) (hbb : 0 < bb) (he0 : 0 < e0) (hes : 0 < es)
    (hcc : 0 < cc) (eHsym : Hsym = cc / (es * (k + bb) * e0 ^ 2)) :
    cc * (k + bb) / (es * (k * e0 + bb * e0) ^ 2) = Hsym := by
  subst eHsym
  field_simp

/-- The yield at e1 divided by the yield at the edge is ((k + bb)·e0/(e1 + bb·e0))², which contains neither cc nor the stopping cross-section. -/
theorem yield_over_edge_height_eq_rise (k bb e0 e1 es cc rsym Rsym Ysym : ℝ) (hk : 0 < k) (hbb : 0 < bb) (he0 : 0 < e0)
    (he1 : 0 < e1) (hes : 0 < es) (hcc : 0 < cc)
    (ersym : rsym = (k + bb) * e0 / (e1 + bb * e0)) (eRsym : Rsym = rsym ^ 2)
    (eYsym : Ysym = cc * (k + bb) / (es * (e1 + bb * e0) ^ 2)) :
    Ysym / (cc * (k + bb) / (es * (k * e0 + bb * e0) ^ 2)) = Rsym := by
  subst eYsym eRsym ersym
  field_simp

/-- The rise equals (e0/Ecs)², the square of the ratio of beam energy to collision energy. -/
theorem rise_eq_squared_ratio_of_beam_to_collision_energy (k bb e0 e1 Ecs rsym Rsym : ℝ) (hk : 0 < k) (hbb : 0 < bb) (he0 : 0 < e0) (he1 : 0 < e1)
    (eEcs : Ecs = (e1 + bb * e0) / (k + bb)) (ersym : rsym = (k + bb) * e0 / (e1 + bb * e0))
    (eRsym : Rsym = rsym ^ 2) :
    Rsym = (e0 / Ecs) ^ 2 := by
  subst eRsym ersym eEcs
  field_simp

/-- At the detected energy us·k·e0, the rise is ((k + bb)/(us·k + bb))², which does not contain the beam energy. -/
theorem rise_at_fixed_fraction_of_edge_independent_of_beam_energy (k bb e0 us : ℝ) (hk : 0 < k) (hbb : 0 < bb) (he0 : 0 < e0) (hus : 0 < us) :
    ((k + bb) * e0 / (us * k * e0 + bb * e0)) ^ 2 = ((k + bb) / (us * k + bb)) ^ 2 := by
  field_simp

/-- The logarithmic derivative of the edge height with respect to the beam energy, e0·∂(ln Hsym)/∂e0, is −2. -/
theorem log_edge_height_deriv_log_beam_energy (k bb e0 es cc : ℝ) (hk : 0 < k) (hbb : 0 < bb) (he0 : 0 < e0) (hes : 0 < es)
    (hcc : 0 < cc) :
    e0 * deriv (fun e0 ↦ log (cc / (es * (k + bb) * e0 ^ 2))) e0 = -2 := by
  have hder : HasDerivAt (fun e0 ↦ log (cc / (es * (k + bb) * e0 ^ 2))) _ e0 :=
    ((hasDerivAt_const _ cc).fun_div (((hasDerivAt_id' _).fun_pow 2).const_mul (es * (k + bb))) (by positivity)).log (by positivity)
  rw [hder.deriv]
  field_simp
  ring

/-- With cc, es, bb and e0 fixed, the derivative of the logarithm of the edge height with respect to the kinematic factor k is −1/(k + bb). -/
theorem log_edge_height_deriv_kinematic_factor (k bb e0 es cc : ℝ) (hk : 0 < k) (hbb : 0 < bb) (he0 : 0 < e0) (hes : 0 < es)
    (hcc : 0 < cc) :
    deriv (fun k ↦ log (cc / (es * (k + bb) * e0 ^ 2))) k = (-1) / (k + bb) := by
  have hder : HasDerivAt (fun k ↦ log (cc / (es * (k + bb) * e0 ^ 2))) _ k :=
    ((hasDerivAt_const _ cc).fun_div ((((hasDerivAt_id' _).add_const bb).const_mul es).mul_const (e0 ^ 2)) (by positivity)).log (by positivity)
  rw [hder.deriv]
  field_simp
  ring

/-- With cc, es, k and e0 fixed, the derivative of the logarithm of the edge height with respect to bb, the ratio of outgoing to incoming path length, is −1/(k + bb). -/
theorem log_edge_height_deriv_path_ratio (k bb e0 es cc : ℝ) (hk : 0 < k) (hbb : 0 < bb) (he0 : 0 < e0) (hes : 0 < es)
    (hcc : 0 < cc) :
    deriv (fun bb ↦ log (cc / (es * (k + bb) * e0 ^ 2))) bb = (-1) / (k + bb) := by
  have hder : HasDerivAt (fun bb ↦ log (cc / (es * (k + bb) * e0 ^ 2))) _ bb :=
    ((hasDerivAt_const _ cc).fun_div ((((hasDerivAt_id' _).const_add k).const_mul es).mul_const (e0 ^ 2)) (by positivity)).log (by positivity)
  rw [hder.deriv]
  field_simp
  ring

/-- At fixed detected energy, the logarithmic derivative of the yield with respect to the beam energy, e0·∂(ln Ysym)/∂e0, is −2·bb·e0/(e1 + bb·e0). -/
theorem log_yield_deriv_log_beam_energy (k bb e0 e1 es cc : ℝ) (hk : 0 < k) (hbb : 0 < bb) (he0 : 0 < e0) (he1 : 0 < e1)
    (hes : 0 < es) (hcc : 0 < cc) :
    e0 * deriv (fun e0 ↦ log (cc * (k + bb) / (es * (e1 + bb * e0) ^ 2))) e0 = (-2) * bb * e0 / (e1 + bb * e0) := by
  have hder : HasDerivAt (fun e0 ↦ log (cc * (k + bb) / (es * (e1 + bb * e0) ^ 2))) _ e0 :=
    ((hasDerivAt_const _ (cc * (k + bb))).fun_div (((((hasDerivAt_id' _).const_mul bb).const_add e1).fun_pow 2).const_mul es) (by positivity)).log (by positivity)
  rw [hder.deriv]
  field_simp
  ring

/-- With cc, es, bb, e0 and the detected energy fixed, the derivative of the logarithm of the yield with respect to the kinematic factor k is 1/(k + bb). -/
theorem log_yield_deriv_kinematic_factor (k bb e0 e1 es cc : ℝ) (hk : 0 < k) (hbb : 0 < bb) (he0 : 0 < e0) (he1 : 0 < e1)
    (hes : 0 < es) (hcc : 0 < cc) :
    deriv (fun k ↦ log (cc * (k + bb) / (es * (e1 + bb * e0) ^ 2))) k = 1 / (k + bb) := by
  have hder : HasDerivAt (fun k ↦ log (cc * (k + bb) / (es * (e1 + bb * e0) ^ 2))) _ k :=
    ((((hasDerivAt_id' _).add_const bb).const_mul cc).div_const (es * (e1 + bb * e0) ^ 2)).log (by positivity)
  rw [hder.deriv]
  field_simp

/-- With cc, es, k, e0 and the detected energy fixed, the derivative of the logarithm of the yield with respect to the path ratio bb is −(2·rsym − 1)/(k + bb). -/
theorem log_yield_deriv_path_ratio (k bb e0 e1 es cc rsym : ℝ) (hk : 0 < k) (hbb : 0 < bb) (he0 : 0 < e0) (he1 : 0 < e1)
    (hes : 0 < es) (hcc : 0 < cc) (ersym : rsym = (k + bb) * e0 / (e1 + bb * e0)) :
    deriv (fun bb ↦ log (cc * (k + bb) / (es * (e1 + bb * e0) ^ 2))) bb = (-(2 * rsym - 1)) / (k + bb) := by
  subst ersym
  have hder : HasDerivAt (fun bb ↦ log (cc * (k + bb) / (es * (e1 + bb * e0) ^ 2))) _ bb :=
    ((((hasDerivAt_id' _).const_add k).const_mul cc).fun_div (((((hasDerivAt_id' _).mul_const e0).const_add e1).fun_pow 2).const_mul es) (by positivity)).log (by positivity)
  rw [hder.deriv]
  field_simp
  ring

end ThickTargetRutherfordBackscatteringYieldEdge
